import Mathlib

/-!
# Small-angle scattering from a three-phase line pattern: pair contrasts and a common density shift

A mirror-symmetric line pattern of identical periods consists of core (1), spacer (2) and fill (3), which fill a film without gaps. Assume single scattering and a uniform scalar scattering length density in each phase. In units of a common reference density, these densities are r₁ = a1 + i·b1, r₂ = a2 + i·b2 and r₃ = a3 + i·b3; absorption makes the imaginary part negative.

The amplitudes f₁, f₂, f₃ are the Fourier transforms of the phases' indicator functions per illuminated volume, real with the origin at a core centre. At a nonzero diffraction order, with a whole number of periods illuminated, they sum to zero: f₁ = u1, f₂ = u2, f₃ = −(u1 + u2). The scaled intensity is J = |r₁f₁ + r₂f₂ + r₃f₃|², and the scaled partial structure factors are sᵢⱼ = fᵢfⱼ. The symbol y is a real shift common to all three densities.
-/

open Real

namespace SmallAngleScatteringFromAThree

/-- For real phase amplitudes that sum to zero and complex densities, the scaled intensity is J = −Σ |rᵢ − rⱼ|² sᵢⱼ, summed over the three pairs core–spacer, core–fill and spacer–fill. -/
theorem intensity_eq_neg_sum_of_pair_contrasts_times_partials (a1 a2 a3 b1 b2 b3 u1 u2 : ℝ) :
    (a1 * u1 + a2 * u2 - a3 * (u1 + u2)) ^ 2 + (b1 * u1 + b2 * u2 - b3 * (u1 + u2)) ^ 2 = (-((a1 - a2) ^ 2 + (b1 - b2) ^ 2)) * u1 * u2 + ((a1 - a3) ^ 2 + (b1 - b3) ^ 2) * u1 * (u1 + u2) + ((a2 - a3) ^ 2 + (b2 - b3) ^ 2) * u2 * (u1 + u2) := by
  ring

/-- For real phase amplitudes that sum to zero, adding the same y to the real parts of all three densities leaves the real part of the total scattering amplitude r₁f₁ + r₂f₂ + r₃f₃ unchanged. -/
theorem real_amplitude_unchanged_by_common_density_shift (a1 a2 a3 u1 u2 y : ℝ) :
    (a1 + y) * u1 + (a2 + y) * u2 - (a3 + y) * (u1 + u2) = a1 * u1 + a2 * u2 - a3 * (u1 + u2) := by
  ring

end SmallAngleScatteringFromAThree
